import Mathlib

/-!
# Water vapour pressure in a closed die-pad delamination on heating

A package, soaked to moisture equilibrium and then heated, has a closed cavity of fixed volume in equilibrium with a polymer. No water escapes, no liquid forms, the vapour is ideal, and the dissolved molar concentration obeys Henry's law C = S·p, with S ∝ exp(Q/RT) and constant Q.

xa and xb are the absolute soak and peak temperatures, xR the gas constant, xr the cavity volume divided by the polymer volume, and xQ the molar heat of desorption Q. At soak, xp is the water partial pressure and xS the solubility S. xk is a factor multiplying the solubility. All are positive.

At peak, the solubility is yS2 = xS·exp((xQ/xR)·(1/xb − 1/xa)), and yf2 = xr/(xr + xR·xb·yS2) is the fraction of water in the cavity. Conservation of water gives the peak water partial pressure yp2 = xp·(xr/(xR·xa) + xS)/(xr/(xR·xb) + yS2), which the theorems take as given.
-/

open Real

namespace WaterVapourPressureInAClosed

/-- The amount of vapour in the cavity at the peak temperature, divided by the total amount of water in cavity and polymer at soak, equals yf2 = xr/(xr + xR·xb·yS2). -/
theorem cavity_share_of_water_at_peak (xr xS xQ xp xa xb xR yS2 yf2 yp2 : ℝ) (hxr : 0 < xr) (hxS : 0 < xS) (hxQ : 0 < xQ)
    (hxp : 0 < xp) (hxa : 0 < xa) (hxb : 0 < xb) (hxR : 0 < xR)
    (eyS2 : yS2 = xS * exp (xQ / xR * (1 / xb - 1 / xa)))
    (eyf2 : yf2 = xr / (xr + xR * xb * yS2))
    (eyp2 : yp2 = xp * (xr / (xR * xa) + xS) / (xr / (xR * xb) + yS2)) :
    yp2 * xr / (xR * xb) / (xp * (xr / (xR * xa) + xS)) = yf2 := by
  subst eyp2 eyf2 eyS2
  field_simp

/-- The logarithmic sensitivity of the peak pressure to the water partial pressure at soak, (xp/yp2)·∂yp2/∂xp, equals 1. -/
theorem peak_pressure_elasticity_in_soak_pressure_eq_one (xr xS xQ xp xa xb xR yS2 yp2 : ℝ) (hxr : 0 < xr) (hxS : 0 < xS) (hxQ : 0 < xQ)
    (hxp : 0 < xp) (hxa : 0 < xa) (hxb : 0 < xb) (hxR : 0 < xR)
    (eyS2 : yS2 = xS * exp (xQ / xR * (1 / xb - 1 / xa)))
    (eyp2 : yp2 = xp * (xr / (xR * xa) + xS) / (xr / (xR * xb) + yS2)) :
    xp * deriv (fun xp ↦ xp * (xr / (xR * xa) + xS) / (xr / (xR * xb) + xS * exp (xQ / xR * (1 / xb - 1 / xa)))) xp / yp2 = 1 := by
  subst eyp2 eyS2
  have hder : HasDerivAt (fun xp ↦ xp * (xr / (xR * xa) + xS) / (xr / (xR * xb) + xS * exp (xQ / xR * (1 / xb - 1 / xa)))) _ xp :=
    ((hasDerivAt_id' _).mul_const (xr / (xR * xa) + xS)).div_const (xr / (xR * xb) + xS * exp (xQ / xR * (1 / xb - 1 / xa)))
  rw [hder.deriv]
  field_simp

/-- Multiplying the solubility at both temperatures by xk gives the same peak pressure as dividing the cavity-to-polymer volume ratio by xk. -/
theorem scaling_solubility_equals_dividing_volume_ratio (xr xS xQ xp xk xa xb xR : ℝ) (hxr : 0 < xr) (hxS : 0 < xS) (hxQ : 0 < xQ) (hxp : 0 < xp)
    (hxk : 0 < xk) (hxa : 0 < xa) (hxb : 0 < xb) (hxR : 0 < xR) :
    xp * (xr / (xR * xa) + xk * xS) / (xr / (xR * xb) + xk * xS * exp (xQ / xR * (1 / xb - 1 / xa))) = xp * (xr / xk / (xR * xa) + xS) / (xr / xk / (xR * xb) + xS * exp (xQ / xR * (1 / xb - 1 / xa))) := by
  field_simp

/-- The relative change of the peak pressure per unit peak temperature, (∂yp2/∂xb)/yp2, equals (1 − yf2)·xQ/(xR·xb²) + yf2/xb. The derivative includes the temperature dependence of the solubility. -/
theorem peak_pressure_sensitivity_to_peak_temperature (xr xS xQ xp xa xb xR yS2 yf2 yp2 : ℝ) (hxr : 0 < xr) (hxS : 0 < xS) (hxQ : 0 < xQ)
    (hxp : 0 < xp) (hxa : 0 < xa) (hxb : 0 < xb) (hxR : 0 < xR)
    (eyS2 : yS2 = xS * exp (xQ / xR * (1 / xb - 1 / xa)))
    (eyf2 : yf2 = xr / (xr + xR * xb * yS2))
    (eyp2 : yp2 = xp * (xr / (xR * xa) + xS) / (xr / (xR * xb) + yS2)) :
    deriv (fun xb ↦ xp * (xr / (xR * xa) + xS) / (xr / (xR * xb) + xS * exp (xQ / xR * (1 / xb - 1 / xa)))) xb / yp2 = (1 - yf2) * xQ / (xR * xb ^ 2) + yf2 / xb := by
  subst eyp2 eyf2 eyS2
  have hder : HasDerivAt (fun xb ↦ xp * (xr / (xR * xa) + xS) / (xr / (xR * xb) + xS * exp (xQ / xR * (1 / xb - 1 / xa)))) _ xb :=
    (hasDerivAt_const _ (xp * (xr / (xR * xa) + xS))).fun_div (((hasDerivAt_const _ xr).fun_div ((hasDerivAt_id' _).const_mul xR) (by positivity)).fun_add (((((hasDerivAt_const _ 1).fun_div (hasDerivAt_id' _) (by positivity)).sub_const (1 / xa)).const_mul (xQ / xR)).exp.const_mul xS)) (by positivity)
  rw [hder.deriv]
  field_simp
  ring

/-- At fixed soak solubility, the relative change of the peak pressure per unit heat of desorption, (∂yp2/∂xQ)/yp2, equals ((1 − yf2)/xR)·(1/xa − 1/xb). -/
theorem peak_pressure_sensitivity_to_heat_of_desorption (xr xS xQ xp xa xb xR yS2 yf2 yp2 : ℝ) (hxr : 0 < xr) (hxS : 0 < xS) (hxQ : 0 < xQ)
    (hxp : 0 < xp) (hxa : 0 < xa) (hxb : 0 < xb) (hxR : 0 < xR)
    (eyS2 : yS2 = xS * exp (xQ / xR * (1 / xb - 1 / xa)))
    (eyf2 : yf2 = xr / (xr + xR * xb * yS2))
    (eyp2 : yp2 = xp * (xr / (xR * xa) + xS) / (xr / (xR * xb) + yS2)) :
    deriv (fun xQ ↦ xp * (xr / (xR * xa) + xS) / (xr / (xR * xb) + xS * exp (xQ / xR * (1 / xb - 1 / xa)))) xQ / yp2 = (1 - yf2) / xR * (1 / xa - 1 / xb) := by
  subst eyp2 eyf2 eyS2
  have hder : HasDerivAt (fun xQ ↦ xp * (xr / (xR * xa) + xS) / (xr / (xR * xb) + xS * exp (xQ / xR * (1 / xb - 1 / xa)))) _ xQ :=
    (hasDerivAt_const _ (xp * (xr / (xR * xa) + xS))).fun_div (((((hasDerivAt_id' _).div_const xR).mul_const (1 / xb - 1 / xa)).exp.const_mul xS).const_add (xr / (xR * xb))) (by positivity)
  rw [hder.deriv]
  field_simp
  ring

end WaterVapourPressureInAClosed
